import Mathlib

/-!
# Hydrogen reduction of a metal halide residue: temperature dependence, product yield and film strain

A solid halide is reduced by MXₙ(s) + (n/2) H₂ = M(s) + n HX in an ideal gas. Rs is the gas constant, Ts the temperature, ns the number n, and Hs and Ss the standard reaction enthalpy and entropy per mole of halide, assumed temperature-independent. The equilibrium constant per mole of HX obeys ln K = −(Hs − Ts·Ss)/(ns·Rs·Ts).

In a closed batch of initially pure hydrogen, et is the yield, in moles of HX formed per initial mole of H₂, so the HX mole fraction is y = et/(1 + et/2).

The metal is a linearly elastic cubic (100) film on a rigid, non-expanding substrate, with elastic constants ca = C₁₁ and cb = C₁₂. With es the free thermal expansion strain, both in-plane strains equal −es. At normal strain z, the elastic energy density is ca(2es² + z²)/2 + cb(es² − 2es·z).
-/

open Real

namespace HydrogenReductionOfAMetalHalide

/-- For a positive yield et and nonzero denominators, the squared HX mole fraction divided by the H₂ mole fraction, y²/(1 − y), equals et²/(1 − et²/4). -/
theorem squared_mole_fraction_quotient_in_terms_of_yield (et : ℝ) (het : 0 < et) (hne : 1 - et / (1 + et / 2) ≠ 0) (hne1 : 1 - et ^ 2 / 4 ≠ 0) :
    (et / (1 + et / 2)) ^ 2 / (1 - et / (1 + et / 2)) = et ^ 2 / (1 - et ^ 2 / 4) := by
  grind

/-- At the normal strain z = 2·cb·es/ca, the value for a traction-free surface, the film's elastic energy density equals Y·es², with the biaxial modulus Y = ca + cb − 2cb²/ca. -/
theorem film_energy_density_eq_biaxial_modulus_mul_strain_sq (ca cb es : ℝ) (hca : 0 < ca) (hcb : 0 < cb) (hes : 0 < es) :
    ca * (2 * es ^ 2 + (2 * cb * es / ca) ^ 2) / 2 + cb * (es ^ 2 - 2 * es * (2 * cb * es / ca)) = (ca + cb - 2 * cb ^ 2 / ca) * es ^ 2 := by
  field_simp
  ring

end HydrogenReductionOfAMetalHalide
